import Mathlib

/-!
# Density of reactive species at the two step edges of a terrace

In a model of step-flow etching, a crystal surface is a staircase of flat terraces separated by straight, parallel, equally spaced steps. The position x runs across a terrace, perpendicular to the steps, from the edge at x = 0 to the edge at x = Wd, so Wd is the terrace width. Reactive species arrive uniformly, with Jr arrivals per area and time, diffuse with coefficient Dd, and leave unreacted after a mean time tau. All four quantities are positive, and √(Dd·tau) is the diffusion length. Step motion is neglected in the diffusion problem. Species reaching an edge are consumed at once, so their density must vanish there. The model's steady areal density is

n(x) = Jr·tau·[1 − cosh((x − Wd/2)/√(Dd·tau)) / cosh(Wd/(2√(Dd·tau)))].

The theorems take this expression as given and check it against the two boundary conditions.
-/

open Real

namespace DensityOfReactiveSpeciesAtThe

/-- The density profile n(x) of the reactive species is zero at the step edge x = 0. -/
theorem density_vanishes_at_step_edge_at_zero (Jr Dd tau Wd : ℝ) (hJr : 0 < Jr) (hDd : 0 < Dd) (htau : 0 < tau) (hWd : 0 < Wd) :
    Jr * tau * (1 - cosh ((0 - Wd / 2) / √(Dd * tau)) / cosh (Wd / (2 * √(Dd * tau)))) = 0 := by
  simp only [Real.sinh_eq, Real.cosh_eq, Real.tanh_eq_sinh_div_cosh]
  field_simp
  ring

/-- The density profile n(x) of the reactive species is zero at the opposite step edge of the terrace, x = Wd. -/
theorem density_vanishes_at_step_edge_at_terrace_width (Jr Dd tau Wd : ℝ) (hJr : 0 < Jr) (hDd : 0 < Dd) (htau : 0 < tau) (hWd : 0 < Wd) :
    Jr * tau * (1 - cosh ((Wd - Wd / 2) / √(Dd * tau)) / cosh (Wd / (2 * √(Dd * tau)))) = 0 := by
  field_simp
  ring

end DensityOfReactiveSpeciesAtThe
